import Mathlib

/-!
# Growth of an oxide nucleus in silicon on a temperature ramp

A spherical oxide nucleus of radius r in silicon grows by stationary oxygen diffusion, with local equilibrium at its surface, while heating increases the critical radius q. The Gibbs–Thomson relation is linearised in 1/r.

The oxygen concentrations are Cinf far away, Ci at the surface, Cps inside the oxide and Ceq (the solubility) at a flat interface. Ds is the diffusivity, rho the distance from the centre, u = r/q, and Lv = ln(Cinf/Ceq) the supersaturation. As = Ds(Cinf − Ceq)/Cps is the growth coefficient and Bs = d(q²)/dt, with t time. The load is 27Bs/(8As), and Fu is the load at which u stays constant.

The solubility follows Ceq = C_pre·exp(−es/T), with T the temperature and es the Arrhenius energy divided by Boltzmann's constant. Finally, ls = ln(C_pre/Cinf), and TofL is the temperature at supersaturation Lv.
-/

open Real

namespace GrowthOfAnOxideNucleusIn

/-- The concentration profile Cinf − (Cinf − Ci)·r/rho takes the value Ci at the surface rho = r. -/
theorem diffusion_profile_at_surface (r Cinf Ci : ℝ) (hr : 0 < r) (hCinf : 0 < Cinf) (hCi : 0 < Ci) :
    Cinf - (Cinf - Ci) * r / r = Ci := by
  field_simp
  ring

/-- The diffusive oxygen inflow through the surface, divided by the derivative of the nucleus's oxygen content with respect to r and multiplied by r, equals Ds(Cinf − Ci)/Cps. In the oxygen balance this quantity is r·dr/dt. -/
theorem radius_times_growth_rate_from_oxygen_balance (r Ds Cinf Ci Cps : ℝ) (hr : 0 < r) (hDs : 0 < Ds) (hCinf : 0 < Cinf) (hCi : 0 < Ci)
    (hCps : 0 < Cps) (hne : deriv (fun r ↦ 4 * π * r ^ 3 * Cps / 3) r ≠ 0) :
    r * 4 * π * r ^ 2 * Ds * deriv (fun rho ↦ Cinf - (Cinf - Ci) * r / rho) r / deriv (fun r ↦ 4 * π * r ^ 3 * Cps / 3) r = Ds * (Cinf - Ci) / Cps := by
  have hder1 : HasDerivAt (fun rho ↦ Cinf - (Cinf - Ci) * r / rho) _ r :=
    ((hasDerivAt_const _ ((Cinf - Ci) * r)).fun_div (hasDerivAt_id' _) (by positivity)).const_sub Cinf
  have hder2 : HasDerivAt (fun r ↦ 4 * π * r ^ 3 * Cps / 3) _ r :=
    ((((hasDerivAt_id' _).fun_pow 3).const_mul (4 * π)).mul_const Cps).div_const 3
  rw [hder1.deriv, hder2.deriv]
  field_simp
  ring

/-- At fixed u, the linearised form 1 + (exp(Lv) − 1)/u and the exponential form exp(Lv/u) of the Gibbs–Thomson ratio Ci/Ceq have the same derivative with respect to Lv at Lv = 0. -/
theorem linear_and_exponential_gibbs_thomson_same_slope_at_saturation (u : ℝ) (hu : 0 < u) :
    deriv (fun Lv ↦ 1 + (exp Lv - 1) / u) 0 = deriv (fun Lv ↦ exp (Lv / u)) 0 := by
  have hder1 : HasDerivAt (fun Lv ↦ 1 + (exp Lv - 1) / u) _ 0 :=
    (((hasDerivAt_id' _).exp.sub_const 1).div_const u).const_add 1
  have hder2 : HasDerivAt (fun Lv ↦ exp (Lv / u)) _ 0 :=
    ((hasDerivAt_id' _).div_const u).exp
  rw [hder1.deriv, hder2.deriv]
  ring

/-- With the linearised surface concentration Ci = Ceq + (Cinf − Ceq)·q/r, the growth rate Ds(Cinf − Ci)/(Cps·r) equals (As/r)(1 − q/r), where As = Ds(Cinf − Ceq)/Cps. -/
theorem growth_rate_with_linearised_gibbs_thomson (r q Ds Cinf Ceq Cps : ℝ) (hr : 0 < r) (hq : 0 < q) (hDs : 0 < Ds) (hCinf : 0 < Cinf)
    (hCeq : 0 < Ceq) (hCps : 0 < Cps) :
    Ds * (Cinf - (Ceq + (Cinf - Ceq) * q / r)) / (Cps * r) = Ds * (Cinf - Ceq) / Cps / r * (1 - q / r) := by
  ring

/-- The expression 2As(u − 1)/u³, the value of Bs at which the ratio u stays constant, has the derivative 2As(3 − 2u)/u⁴ with respect to u. -/
theorem derivative_of_constant_ratio_rate (u As : ℝ) (hu : 0 < u) (hAs : 0 < As) :
    deriv (fun u ↦ 2 * As * (u - 1) / u ^ 3) u = 2 * As * (3 - 2 * u) / u ^ 4 := by
  have hder : HasDerivAt (fun u ↦ 2 * As * (u - 1) / u ^ 3) _ u :=
    (((hasDerivAt_id' _).sub_const 1).const_mul (2 * As)).fun_div ((hasDerivAt_id' _).fun_pow 3) (by positivity)
  rw [hder.deriv]
  field_simp
  ring

/-- For u > 0 and Fu = 27(u − 1)/(4u³), the difference 1 − Fu factorises as (2u − 3)²(u + 3)/(4u³). -/
theorem one_minus_constant_ratio_load_factorisation (u Fu : ℝ) (hu : 0 < u) (eFu : Fu = 27 * (u - 1) / (4 * u ^ 3)) :
    1 - Fu = (2 * u - 3) ^ 2 * (u + 3) / (4 * u ^ 3) := by
  subst eFu
  field_simp
  ring

/-- The temperature TofL = es/(Lv + ls) lies below the saturation temperature es/ls by the amount (es/ls)·Lv/(Lv + ls). -/
theorem undercooling_in_terms_of_supersaturation (Lv ls es TofL : ℝ) (hLv : 0 < Lv) (hls : 0 < ls) (hes : 0 < es)
    (eTofL : TofL = es / (Lv + ls)) :
    es / ls - TofL = es / ls * Lv / (Lv + ls) := by
  subst eTofL
  field_simp
  ring

/-- The expression 2As(1 − 1/u) − 9Bs/4, which is the rate of change of the margin r² − 9q²/4 under the linearised growth law, minus (2As/3)(1 − 27Bs/(8As)) equals 2As(2u − 3)/(3u). -/
theorem margin_rate_minus_load_term (u As Bs : ℝ) (hu : 0 < u) (hAs : 0 < As) (hBs : 0 < Bs) :
    2 * As * (1 - 1 / u) - 9 * Bs / 4 - 2 * As / 3 * (1 - 27 * Bs / (8 * As)) = 2 * As * (2 * u - 3) / (3 * u) := by
  field_simp
  ring

end GrowthOfAnOxideNucleusIn
